import Mathlib

/-!
# Finite-layer BET and GAB adsorption isotherms

A vapour, treated as an ideal gas at pressure p, adsorbs on a wall of equivalent, independent sites. Each site carries a column of at most N molecules. A molecule contributes a factor q₁ to the partition function in the first layer and q_m in any higher layer. Both factors depend on temperature alone.

C is the ratio q₁/q_m. y is q_m·exp(μ/k_BT), with μ the chemical potential; it equals k·p/p₀, where p₀ is the saturation pressure and k is the ratio of q_m to the corresponding factor of the bulk liquid (k = 1 in the BET case). An empty site has weight 1 and a column of j ≥ 1 molecules has weight C·yʲ. The isotherm is the mean column height, which is the adsorbed amount relative to one molecule per site. m2 and m3 are this mean for N = 2 and N = 3.
-/

open Real

namespace FiniteLayerBetAndGabAdsorption

/-- For N = 1, the closed form of the finite-layer isotherm equals the Langmuir form C·y/(1 + C·y), wherever the denominator of the closed form is nonzero. -/
theorem one_layer_isotherm_eq_langmuir (y C : ℝ) (hy : 0 < y) (hC : 0 < C) (hne : (1 - y) * (1 + (C - 1) * y - C * y ^ 2) ≠ 0) :
    C * y * (1 - 2 * y + y ^ 2) / ((1 - y) * (1 + (C - 1) * y - C * y ^ 2)) = C * y / (1 + C * y) := by
  grind

/-- When the layer limit is raised from two to three at equal C and y, the mean column height changes by the probability of a three-molecule column under the new limit, times the difference between 3 and the old mean height. -/
theorem mean_height_change_from_two_to_three_layers (y C m2 m3 : ℝ) (hy : 0 < y) (hC : 0 < C)
    (em2 : m2 = (C * y + 2 * C * y ^ 2) / (1 + C * y + C * y ^ 2))
    (em3 : m3 = (C * y + 2 * C * y ^ 2 + 3 * C * y ^ 3) / (1 + C * y + C * y ^ 2 + C * y ^ 3)) :
    m3 - m2 = C * y ^ 3 / (1 + C * y + C * y ^ 2 + C * y ^ 3) * (3 - m2) := by
  subst em3 em2
  field_simp
  ring

end FiniteLayerBetAndGabAdsorption
